import Mathlib

/-!
# Terminal effect on a disk wafer with Tafel kinetics

A disk wafer of radius R is plated through a uniform seed layer of sheet resistance Rₛ, contacted around its rim. The electrolyte is an equipotential, and the overpotential η depends only on the radius r. The current density i, with mean i_avg, obeys the Tafel law i = i₀·exp(η/b), with constant i₀ and b.

In the theorems, s = r²/R² is the area fraction inside r, bb is the Tafel slope b (per factor of e), L = i_avg·Rₛ·R²/(8b), Js is the fraction J(s) of the total current collected inside r, and js = i/i_avg.

With primes for d/ds, charge conservation reads J′ = i/i_avg and Ohm's law reads η′ = 2bLJ/s. With the Tafel law and J(0) = 0, these give sJ′−J = LJ². The theorems concern its solution J(s) = s/(1+L−Ls).
-/

open Real

namespace TerminalEffectOnADiskWafer

/-- The current fraction J = s/(1+L−Ls) satisfies sJ′ − J = LJ². -/
theorem current_fraction_satisfies_integrated_equation (s L Js : ℝ) (hs : 0 < s) (hL : 0 < L) (hne : 1 + L - L * s ≠ 0)
    (eJs : Js = s / (1 + L - L * s)) :
    s * deriv (fun s ↦ s / (1 + L - L * s)) s - Js = L * Js ^ 2 := by
  subst eJs
  have hder : HasDerivAt (fun s ↦ s / (1 + L - L * s)) _ s :=
    (hasDerivAt_id' _).fun_div (((hasDerivAt_id' _).const_mul L).const_sub (1 + L)) hne
  rw [hder.deriv]
  field_simp
  ring

/-- The current fraction J = s/(1+L−Ls) meets the boundary condition J(1) = 1 at the rim. -/
theorem current_fraction_at_rim_eq_one (L : ℝ) (hL : 0 < L) (hne : 1 + L - L * 1 ≠ 0) :
    1 / (1 + L - L * 1) = 1 := by
  ring

/-- The derivative of the current fraction J with respect to s, which is the relative current density i/i_avg, equals (1+L)/(1+L−Ls)². -/
theorem current_fraction_deriv_eq_current_density_profile (s L js : ℝ) (hs : 0 < s) (hL : 0 < L) (hne : (1 + L - L * s) ^ 2 ≠ 0)
    (hne1 : 1 + L - L * s ≠ 0) (ejs : js = (1 + L) / (1 + L - L * s) ^ 2) :
    deriv (fun s ↦ s / (1 + L - L * s)) s = js := by
  subst ejs
  have hder : HasDerivAt (fun s ↦ s / (1 + L - L * s)) _ s :=
    (hasDerivAt_id' _).fun_div (((hasDerivAt_id' _).const_mul L).const_sub (1 + L)) hne1
  rw [hder.deriv]
  ring

/-- For the profile i/i_avg = (1+L)/(1+L−Ls)², the quantity b·ln(i/i_avg), which is the Tafel overpotential up to a constant, has derivative 2bLJ/s with respect to s, as Ohm's law requires. -/
theorem tafel_overpotential_satisfies_ohms_law (s L bb Js : ℝ) (hs : 0 < s) (hL : 0 < L) (hbb : 0 < bb) (hne : 1 + L - L * s ≠ 0)
    (hne1 : (1 + L - L * s) ^ 2 ≠ 0) (eJs : Js = s / (1 + L - L * s)) :
    deriv (fun s ↦ bb * log ((1 + L) / (1 + L - L * s) ^ 2)) s = 2 * bb * L * Js / s := by
  subst eJs
  have hder : HasDerivAt (fun s ↦ bb * log ((1 + L) / (1 + L - L * s) ^ 2)) _ s :=
    (((hasDerivAt_const _ (1 + L)).fun_div ((((hasDerivAt_id' _).const_mul L).const_sub (1 + L)).fun_pow 2) hne1).log (by positivity)).const_mul bb
  rw [hder.deriv]
  field_simp
  ring

/-- At the centre, s = 0, the relative current density J′ = i/i_avg equals 1/(1+L). -/
theorem relative_current_density_at_centre (L : ℝ) (hL : 0 < L) (hne : 1 + L - L * 0 ≠ 0) :
    deriv (fun s ↦ s / (1 + L - L * s)) 0 = 1 / (1 + L) := by
  have hder : HasDerivAt (fun s ↦ s / (1 + L - L * s)) _ 0 :=
    (hasDerivAt_id' _).fun_div (((hasDerivAt_id' _).const_mul L).const_sub (1 + L)) (by positivity)
  rw [hder.deriv]
  field_simp
  ring

/-- At the edge, s = 1, the relative current density J′ = i/i_avg equals 1+L. -/
theorem relative_current_density_at_edge (L : ℝ) (hL : 0 < L) (hne : 1 + L - L * 1 ≠ 0) :
    deriv (fun s ↦ s / (1 + L - L * s)) 1 = 1 + L := by
  have hder : HasDerivAt (fun s ↦ s / (1 + L - L * s)) _ 1 :=
    (hasDerivAt_id' _).fun_div (((hasDerivAt_id' _).const_mul L).const_sub (1 + L)) (by positivity)
  rw [hder.deriv]
  ring

/-- For the profile i/i_avg = (1+L)/(1+L−Ls)², the current density at the edge is (1+L)² times that at the centre. -/
theorem edge_to_centre_current_density_ratio (L : ℝ) (hL : 0 < L) (hne : (1 + L) / (1 + L - L * 0) ^ 2 ≠ 0)
    (hne1 : (1 + L - L * 1) ^ 2 ≠ 0) (hne2 : (1 + L - L * 0) ^ 2 ≠ 0) :
    (1 + L) / (1 + L - L * 1) ^ 2 / ((1 + L) / (1 + L - L * 0) ^ 2) = (1 + L) ^ 2 := by
  field_simp
  ring

/-- The area fraction s inside a circle, minus the fraction J of the current collected inside it, equals Ls(1−s)/(1+L(1−s)). -/
theorem area_fraction_minus_current_fraction (s L Js : ℝ) (hs : 0 < s) (hL : 0 < L) (hne : 1 + L - L * s ≠ 0)
    (hne1 : 1 + L * (1 - s) ≠ 0) (eJs : Js = s / (1 + L - L * s)) :
    s - Js = L * s * (1 - s) / (1 + L * (1 - s)) := by
  subst eJs
  grind

/-- The inner half of the wafer's area collects the fraction J(1/2) = 1/(2+L) of the total current. -/
theorem current_fraction_of_inner_half_area (L : ℝ) (hL : 0 < L) (hne : 1 + L - L * (1 / 2) ≠ 0) :
    1 / 2 / (1 + L - L * (1 / 2)) = 1 / (2 + L) := by
  grind

end TerminalEffectOnADiskWafer
